import Mathlib

/-!
# Stark effect of a hydrogen-like ion: algebra for the separation constant to third order

A nonrelativistic, spinless electron is bound to a fixed point nucleus of charge Z in a uniform electric field Fa along z (atomic units). The parabolic coordinates are xi = r+z and eta = r−z; rho is the distance from the axis, zz = z, ep = √(−2E) for energy E, and m is the magnetic quantum number, here taken positive.

Separation gives (A+λx²)u = bu, with A = −(d/dx)x(d/dx)+m²/(4x)+x/4, x = ep·xi and λ = Fa/(4ep³); for eta, λ changes sign. The scaled separation constant is the formal series b = nu+b1·λ+b2·λ²+b3·λ³+…, where nu is an eigenvalue of A and labels its state.

With tau the midpoint of two such eigenvalues and g(tau) = tau²−m²/4, GG is G(tau) = g(tau−½)g(tau+½) and KK is Q(tau) = (4tau²−1)G(tau). Intermediate states nu±1 contribute −B1 to b2 and T1 to b3; states nu±2 contribute −B2 and T2. Pairs of distinct intermediate states contribute T3 to b3.
-/

open Real

namespace StarkEffectOfAHydrogenLike

/-- For rho = √(xi·eta) and z = (xi − eta)/2, the squares of their derivatives with respect to xi at fixed eta add up to (xi + eta)/(4xi), the coefficient of dxi² in the line element. -/
theorem parabolic_metric_coefficient_xi (xi eta : ℝ) (hxi : 0 < xi) (heta : 0 < eta) :
    (deriv (fun xi ↦ √(xi * eta)) xi) ^ 2 + (deriv (fun xi ↦ (xi - eta) / 2) xi) ^ 2 = (xi + eta) / (4 * xi) := by
  have hder1 : HasDerivAt (fun xi ↦ √(xi * eta)) _ xi :=
    ((hasDerivAt_id' _).mul_const eta).sqrt (by positivity)
  have hder2 : HasDerivAt (fun xi ↦ (xi - eta) / 2) _ xi :=
    ((hasDerivAt_id' _).sub_const eta).div_const 2
  rw [hder1.deriv, hder2.deriv]
  field_simp
  rw [Real.sq_sqrt (by positivity)]
  ring

/-- The sum of the centrifugal, Coulomb and field terms and −E = ep²/2, multiplied by −(xi + eta)/2, equals −(m²/4)(1/xi + 1/eta) + Z − Fa(xi² − eta²)/4 − ep²(xi + eta)/4. -/
theorem nonderivative_terms_separate_in_parabolic_coordinates (xi eta m Z Fa ep rho zz : ℝ) (hxi : 0 < xi) (heta : 0 < eta) (hm : 0 < m) (hZ : 0 < Z)
    (hFa : 0 < Fa) (hep : 0 < ep) (erho : rho = √(xi * eta)) (ezz : zz = (xi - eta) / 2) :
    (-(xi + eta)) / 2 * (m ^ 2 / (2 * rho ^ 2) - 2 * Z / (xi + eta) + Fa * zz + ep ^ 2 / 2) = (-m ^ 2) / 4 * (1 / xi + 1 / eta) + Z - Fa * (xi ^ 2 - eta ^ 2) / 4 - ep ^ 2 * (xi + eta) / 4 := by
  subst ezz erho
  field_simp
  rw [Real.sq_sqrt (by positivity)]
  ring

/-- The expression 4nu² + g(nu + ½) + g(nu − ½) for the diagonal matrix element of x² equals b1 = 6nu² + (1 − m²)/2. -/
theorem first_order_coefficient_closed_form (nu m b1 : ℝ) (hnu : 0 < nu) (hm : 0 < m) (eb1 : b1 = 6 * nu ^ 2 + (1 - m ^ 2) / 2) :
    4 * nu ^ 2 + ((nu + 1 / 2) ^ 2 - m ^ 2 / 4) + ((nu - 1 / 2) ^ 2 - m ^ 2 / 4) = b1 := by
  subst eb1
  ring

/-- The product g(tau − ½)g(tau + ½), the expression for the squared matrix element of x² between states two steps apart, equals GG = tau⁴ − (1 + m²)tau²/2 + (1 − m²)²/16. -/
theorem squared_two_step_element_expansion (tau m GG : ℝ) (htau : 0 < tau) (hm : 0 < m)
    (eGG : GG = tau ^ 4 - (1 + m ^ 2) / 2 * tau ^ 2 + (1 - m ^ 2) ^ 2 / 16) :
    ((tau - 1 / 2) ^ 2 - m ^ 2 / 4) * ((tau + 1 / 2) ^ 2 - m ^ 2 / 4) = GG := by
  subst eGG
  ring

/-- B1, defined as 16 times the change of tau²·g(tau) from tau = nu − ½ to tau = nu + ½, equals 64nu³ + 16nu − 8m²·nu. -/
theorem second_order_one_step_term_closed_form (nu m B1 : ℝ) (hnu : 0 < nu) (hm : 0 < m)
    (eB1 : B1 = 16 * ((nu + 1 / 2) ^ 2 * ((nu + 1 / 2) ^ 2 - m ^ 2 / 4) - (nu - 1 / 2) ^ 2 * ((nu - 1 / 2) ^ 2 - m ^ 2 / 4))) :
    B1 = 64 * nu ^ 3 + 16 * nu - 8 * m ^ 2 * nu := by
  subst eB1
  ring

/-- B2 = [G(nu + 1) − G(nu − 1)]/2 equals 4nu³ + 3nu − m²·nu. -/
theorem second_order_two_step_term_closed_form (nu m B2 : ℝ) (hnu : 0 < nu) (hm : 0 < m)
    (eB2 : B2 = ((nu + 1) ^ 4 - (1 + m ^ 2) / 2 * (nu + 1) ^ 2 + (1 - m ^ 2) ^ 2 / 16 - ((nu - 1) ^ 4 - (1 + m ^ 2) / 2 * (nu - 1) ^ 2 + (1 - m ^ 2) ^ 2 / 16)) / 2) :
    B2 = 4 * nu ^ 3 + 3 * nu - m ^ 2 * nu := by
  subst eB2
  ring

/-- The second-order contributions −B1 and −B2 add up to b2 = −nu(68nu² − 9m² + 19). -/
theorem second_order_contributions_sum_to_b2 (nu m B1 B2 b2 : ℝ) (hnu : 0 < nu) (hm : 0 < m)
    (eB1 : B1 = 16 * ((nu + 1 / 2) ^ 2 * ((nu + 1 / 2) ^ 2 - m ^ 2 / 4) - (nu - 1 / 2) ^ 2 * ((nu - 1 / 2) ^ 2 - m ^ 2 / 4)))
    (eB2 : B2 = ((nu + 1) ^ 4 - (1 + m ^ 2) / 2 * (nu + 1) ^ 2 + (1 - m ^ 2) ^ 2 / 16 - ((nu - 1) ^ 4 - (1 + m ^ 2) / 2 * (nu - 1) ^ 2 + (1 - m ^ 2) ^ 2 / 16)) / 2)
    (eb2 : b2 = (-nu) * (68 * nu ^ 2 - 9 * m ^ 2 + 19)) :
    (-B1) - B2 = b2 := by
  subst eb2 eB2 eB1
  ring

/-- T1, defined as 192 times the change of tau³·g(tau) from tau = nu − ½ to tau = nu + ½, equals 960nu⁴ + (480 − 144m²)nu² + 12 − 12m². -/
theorem third_order_one_step_term_closed_form (nu m T1 : ℝ) (hnu : 0 < nu) (hm : 0 < m)
    (eT1 : T1 = 192 * ((nu + 1 / 2) ^ 3 * ((nu + 1 / 2) ^ 2 - m ^ 2 / 4) - (nu - 1 / 2) ^ 3 * ((nu - 1 / 2) ^ 2 - m ^ 2 / 4))) :
    T1 = 960 * nu ^ 4 + (480 - 144 * m ^ 2) * nu ^ 2 + 12 - 12 * m ^ 2 := by
  subst eT1
  ring

/-- T2 = 6[(nu + 1)G(nu + 1) − (nu − 1)G(nu − 1)] equals 60nu⁴ + (102 − 18m²)nu² + (27 − 30m² + 3m⁴)/4. -/
theorem third_order_two_step_term_closed_form (nu m T2 : ℝ) (hnu : 0 < nu) (hm : 0 < m)
    (eT2 : T2 = 6 * ((nu + 1) * ((nu + 1) ^ 4 - (1 + m ^ 2) / 2 * (nu + 1) ^ 2 + (1 - m ^ 2) ^ 2 / 16) - (nu - 1) * ((nu - 1) ^ 4 - (1 + m ^ 2) / 2 * (nu - 1) ^ 2 + (1 - m ^ 2) ^ 2 / 16))) :
    T2 = 60 * nu ^ 4 + (102 - 18 * m ^ 2) * nu ^ 2 + (27 - 30 * m ^ 2 + 3 * m ^ 4) / 4 := by
  subst eT2
  ring

/-- The product (4tau² − 1)·GG equals KK = 4tau⁶ − (3 + 2m²)tau⁴ + (3 + m⁴)tau²/4 − (1 − m²)²/16. -/
theorem three_state_polynomial_expansion (tau m GG KK : ℝ) (htau : 0 < tau) (hm : 0 < m)
    (eGG : GG = tau ^ 4 - (1 + m ^ 2) / 2 * tau ^ 2 + (1 - m ^ 2) ^ 2 / 16)
    (eKK : KK = 4 * tau ^ 6 - (3 + 2 * m ^ 2) * tau ^ 4 + (3 + m ^ 4) / 4 * tau ^ 2 - (1 - m ^ 2) ^ 2 / 16) :
    (4 * tau ^ 2 - 1) * GG = KK := by
  subst eKK eGG
  ring

/-- T3 = 4[Q(nu + 1) + Q(nu − 1) − 2Q(nu)], four times the second difference of Q, equals 480nu⁴ + (336 − 96m²)nu² + 14 − 16m² + 2m⁴. -/
theorem third_order_mixed_term_closed_form (nu m T3 : ℝ) (hnu : 0 < nu) (hm : 0 < m)
    (eT3 : T3 = 4 * (4 * (nu + 1) ^ 6 - (3 + 2 * m ^ 2) * (nu + 1) ^ 4 + (3 + m ^ 4) / 4 * (nu + 1) ^ 2 - (1 - m ^ 2) ^ 2 / 16 + (4 * (nu - 1) ^ 6 - (3 + 2 * m ^ 2) * (nu - 1) ^ 4 + (3 + m ^ 4) / 4 * (nu - 1) ^ 2 - (1 - m ^ 2) ^ 2 / 16) - 2 * (4 * nu ^ 6 - (3 + 2 * m ^ 2) * nu ^ 4 + (3 + m ^ 4) / 4 * nu ^ 2 - (1 - m ^ 2) ^ 2 / 16))) :
    T3 = 480 * nu ^ 4 + (336 - 96 * m ^ 2) * nu ^ 2 + 14 - 16 * m ^ 2 + 2 * m ^ 4 := by
  subst eT3
  ring

/-- The third-order contributions T1, T2 and T3 add up to b3 = 6nu²(250nu² − 43m² + 153) + (131 − 142m² + 11m⁴)/4. -/
theorem third_order_contributions_sum_to_b3 (nu m T1 T2 T3 b3 : ℝ) (hnu : 0 < nu) (hm : 0 < m)
    (eT1 : T1 = 192 * ((nu + 1 / 2) ^ 3 * ((nu + 1 / 2) ^ 2 - m ^ 2 / 4) - (nu - 1 / 2) ^ 3 * ((nu - 1 / 2) ^ 2 - m ^ 2 / 4)))
    (eT2 : T2 = 6 * ((nu + 1) * ((nu + 1) ^ 4 - (1 + m ^ 2) / 2 * (nu + 1) ^ 2 + (1 - m ^ 2) ^ 2 / 16) - (nu - 1) * ((nu - 1) ^ 4 - (1 + m ^ 2) / 2 * (nu - 1) ^ 2 + (1 - m ^ 2) ^ 2 / 16)))
    (eT3 : T3 = 4 * (4 * (nu + 1) ^ 6 - (3 + 2 * m ^ 2) * (nu + 1) ^ 4 + (3 + m ^ 4) / 4 * (nu + 1) ^ 2 - (1 - m ^ 2) ^ 2 / 16 + (4 * (nu - 1) ^ 6 - (3 + 2 * m ^ 2) * (nu - 1) ^ 4 + (3 + m ^ 4) / 4 * (nu - 1) ^ 2 - (1 - m ^ 2) ^ 2 / 16) - 2 * (4 * nu ^ 6 - (3 + 2 * m ^ 2) * nu ^ 4 + (3 + m ^ 4) / 4 * nu ^ 2 - (1 - m ^ 2) ^ 2 / 16)))
    (eb3 : b3 = 6 * nu ^ 2 * (250 * nu ^ 2 - 43 * m ^ 2 + 153) + (131 - 142 * m ^ 2 + 11 * m ^ 4) / 4) :
    T1 + T2 + T3 = b3 := by
  subst eb3 eT3 eT2 eT1
  ring

end StarkEffectOfAHydrogenLike
